import Mathlib

/-!
# Hole density modes in a p⁺n diode after current reversal

The steady forward current I_F of a p⁺n diode is switched abruptly at time t = 0 to a constant reverse current of magnitude I_R. Holes carry the whole junction current. In the n base, x ≥ 0, they diffuse in one dimension with coefficient D and recombine at low injection with constant lifetime τ. Charging of the depletion layer is left out, and its edge stays at x = 0.

The diffusion length is L = √(Dτ), and n is the excess hole density divided by its value at x = 0 before the switch. In the theorems, th = t/τ is the reduced time, r = I_R/I_F the current ratio and k the wavenumber of a mode in units of 1/L. Nk is the mode amplitude, the integral of n·cos(kξ) over ξ = x/L from 0 to ∞. In the forward steady state n = exp(−ξ), with amplitude 1/(1 + k²).
-/

open Real

namespace HoleDensityModesInAP

/-- The mode amplitude Nk = (−r + (1 + r)·exp(−(1 + k²)·th))/(1 + k²) satisfies the rate equation dNk/dth = −(1 + k²)·Nk − r for reverse current. -/
theorem mode_amplitude_satisfies_rate_equation (k th r Nk : ℝ) (hk : 0 < k) (hth : 0 < th) (hr : 0 < r)
    (eNk : Nk = ((-r) + (1 + r) * exp ((-(1 + k ^ 2)) * th)) / (1 + k ^ 2)) :
    deriv (fun th ↦ ((-r) + (1 + r) * exp ((-(1 + k ^ 2)) * th)) / (1 + k ^ 2)) th = (-(1 + k ^ 2)) * Nk - r := by
  subst eNk
  have hder : HasDerivAt (fun th ↦ ((-r) + (1 + r) * exp ((-(1 + k ^ 2)) * th)) / (1 + k ^ 2)) _ th :=
    ((((hasDerivAt_id' _).const_mul (-(1 + k ^ 2))).exp.const_mul (1 + r)).const_add (-r)).div_const (1 + k ^ 2)
  rw [hder.deriv]
  field_simp
  ring

/-- At th = 0 the formula for the mode amplitude under reverse current gives the forward steady-state value 1/(1 + k²). -/
theorem mode_amplitude_at_switching (k r : ℝ) (hk : 0 < k) (hr : 0 < r) :
    ((-r) + (1 + r) * exp ((-(1 + k ^ 2)) * 0)) / (1 + k ^ 2) = 1 / (1 + k ^ 2) := by
  norm_num

end HoleDensityModesInAP
